# Ring-amplitude minus adiabatic-connection RPA exchange energy at third order, as a gap-weighted triple sum

**Q:** Before any energies are compared, what are the objects and the conventions?

**A:** The indices \(p,q,r\) label particle-hole excitations in a finite spin-orbital basis, and the finite type `n` is the set of these labels. `D` holds the non-interacting excitation energies \(D_p\). For excitations \(p=(i\to a)\) and \(q=(j\to b)\) between real spin orbitals, the matrix `K` is the direct Coulomb coupling \(K_{pq}=(ia|jb)\), the repulsion integral between the orbital products \(ia\) and \(jb\). The matrix `X` is the exchange coupling with its sign included, \(X_{pq}=-(ib|ja)\). The theorems allow any real matrices in their place. A coupling strength \(s\) runs from 0 to 1 and multiplies \(K\).

```lean
import Mathlib

open Matrix

namespace RPAExchangeThirdOrder

noncomputable section

variable {n : Type*} [Fintype n] [DecidableEq n]
```

Every order of perturbation theory below needs the same division by a sum of two gaps:

```lean
/-- The matrix with entries `-M_pq / (D_p + D_q)`, for gaps `D` with nonzero pair sums. -/
def gapSolve (D : n → ℝ) (M : Matrix n n ℝ) : Matrix n n ℝ :=
  Matrix.of fun p q => -M p q / (D p + D q)
```

**Q:** Which equation do your ring amplitudes come from?

**A:** The direct-ring Riccati equation. Writing \(D\) also for the diagonal matrix of gaps, it reads

\[
sK + DT + TD + s(KT+TK) + sTKT = 0 .
\]

Insert \(T = sT_1 + s^2T_2+\dots\) and collect powers of \(s\):

\[
DT_1+T_1D+K=0,\qquad DT_2+T_2D+KT_1+T_1K=0 .
\]

The quadratic term \(sTKT\) starts at \(s^3\), so it does not enter \(T_2\). Since \((DT+TD)_{pq}=(D_p+D_q)T_{pq}\), each equation is solved by one division.

```lean
/-- First-order ring amplitudes `T1`, for positive gaps `D`. -/
def ringFirst (D : n → ℝ) (K : Matrix n n ℝ) : Matrix n n ℝ := gapSolve D K

/-- Second-order ring amplitudes `T2`, for positive gaps `D`. -/
def ringSecond (D : n → ℝ) (K : Matrix n n ℝ) : Matrix n n ℝ :=
  gapSolve D (K * ringFirst D K + ringFirst D K * K)
```

**Q:** And the adiabatic connection? I would object if its third-order term were simply written down to make the answer come out.

**A:** It is computed from an RPA density matrix. For real orbitals and symmetric \(K\), the direct-RPA matrices are \(A=D+sK\) and \(B=sK\), so \(A-B=D\) and \(A+B=D+2sK\). For a stable RPA problem, let the columns of \(Z\) and \(W\) be the sums and differences of excitation and de-excitation amplitudes, normalised so that \(Z^TW=1\), and let \(\Omega\) be the diagonal matrix of RPA frequencies. Then \((A+B)Z=W\Omega\) and \((A-B)W=Z\Omega\). With \(Q=ZZ^T\), both \(Q(A+B)Q\) and \(A-B\) equal \(Z\Omega Z^T\), hence

\[
Q(D+2sK)Q=D .
\]

Without coupling \(Q=1\), so we expand \(Q=1+sP_1+s^2P_2+\dots\) and find

\[
DP_1+P_1D+2K=0,
\]
\[
DP_2+P_2D+P_1DP_1+2(P_1K+KP_1)=0 .
\]

```lean
/-- First-order correlation part `P1` of the RPA density matrix, for positive gaps `D`. -/
def densFirst (D : n → ℝ) (K : Matrix n n ℝ) : Matrix n n ℝ := gapSolve D ((2 : ℝ) • K)

/-- Second-order correlation part `P2` of the RPA density matrix, for positive gaps `D`. -/
def densSecond (D : n → ℝ) (K : Matrix n n ℝ) : Matrix n n ℝ :=
  gapSolve D (densFirst D K * diagonal D * densFirst D K
    + (2 : ℝ) • (densFirst D K * K + K * densFirst D K))
```

The three denominators will combine into \(P_{pqr}=(D_p+D_q)(D_q+D_r)(D_r+D_p)\), which is `gapProduct`. With three excitation labels, \(P\) always means this number and not the matrices \(P_1\) and \(P_2\).

```lean
/-- The product `P` of the three pair sums of gaps. -/
def gapProduct (D : n → ℝ) (p q r : n) : ℝ := (D p + D q) * (D q + D r) * (D r + D p)
```

The two energies contract the second-order quantities with \(X\). "Third order" counts two factors of \(K\) and one of \(X\). The ring energy uses the amplitudes at full coupling:

```lean
/-- Third-order exchange energy from the ring amplitudes, `Tr(X T2)/2`. -/
def ringEnergy (D : n → ℝ) (K X : Matrix n n ℝ) : ℝ := trace (X * ringSecond D K) / 2
```

The adiabatic connection integrates over the coupling, with \(X\) itself unscaled in the integrand:

```lean
/-- Third-order exchange energy from the adiabatic connection: half the integral over the
coupling strength `s` of `Tr(X s²P2)`. -/
def acEnergy (D : n → ℝ) (K X : Matrix n n ℝ) : ℝ :=
  (1 / 2) * ∫ s in (0 : ℝ)..1, trace (X * (s ^ 2 • densSecond D K))
```

**Q:** `gapSolve` is still only a formula. Does it really solve the matrix equation?

**A:** Yes, and it is the only solution when all gaps are positive. The hypothesis `hD`, which all the general theorems below also make, says that every excitation costs energy in the non-interacting reference, as in a gapped system. The proof reads the equation entry by entry: \((D_p+D_q)T_{pq}=-M_{pq}\), with a nonzero factor on the left. One direction divides by this factor, the other multiplies back.

```lean
/-- For positive gaps, `D T + T D + M = 0` has exactly one solution, `gapSolve D M`. -/
theorem gapSolve_iff {D : n → ℝ} (hD : ∀ p, 0 < D p) (M T : Matrix n n ℝ) :
    diagonal D * T + T * diagonal D + M = 0 ↔ T = gapSolve D M := by
  constructor
  · intro h
    ext p q
    have hpq := congrFun (congrFun h p) q
    simp only [Matrix.add_apply, Matrix.diagonal_mul, Matrix.mul_diagonal,
      Matrix.zero_apply] at hpq
    have hs : D p + D q ≠ 0 := (add_pos (hD p) (hD q)).ne'
    simp only [gapSolve, Matrix.of_apply]
    rw [eq_div_iff hs]
    linear_combination hpq
  · rintro rfl
    ext p q
    have hs : D p + D q ≠ 0 := (add_pos (hD p) (hD q)).ne'
    have h : -M p q / (D p + D q) * (D p + D q) = -M p q := div_mul_cancel₀ _ hs
    simp only [gapSolve, Matrix.add_apply, Matrix.diagonal_mul, Matrix.mul_diagonal,
      Matrix.zero_apply, Matrix.of_apply]
    linear_combination h
```

**Q:** Then show me that the truncated expansions belong to the full equations.

**A:** The next theorem inserts \(sT_1+s^2T_2\) into the Riccati equation and displays everything that is left over. Nothing remains below \(s^3\). The proof expands the products, then uses the first-order equation times \(s\) and the second-order equation times \(s^2\). That is the `linear_combination` step.

```lean
/-- At coupling strength `s`, the amplitudes `s T1 + s² T2` solve the direct-ring Riccati
equation up to the displayed terms of order `s³` and higher. -/
theorem riccati_residual {D : n → ℝ} (hD : ∀ p, 0 < D p) (K T : Matrix n n ℝ) (s : ℝ)
    (hT : T = s • ringFirst D K + s ^ 2 • ringSecond D K) :
    s • K + diagonal D * T + T * diagonal D + s • (K * T + T * K) + s • (T * K * T)
      = s ^ 3 • (K * ringSecond D K + ringSecond D K * K + ringFirst D K * K * ringFirst D K)
        + s ^ 4 • (ringFirst D K * K * ringSecond D K + ringSecond D K * K * ringFirst D K)
        + s ^ 5 • (ringSecond D K * K * ringSecond D K) := by
  have h1 := (gapSolve_iff hD K (ringFirst D K)).2 rfl
  have h2 := (gapSolve_iff hD _ (ringSecond D K)).2 rfl
  subst hT
  simp only [mul_add, add_mul, smul_add, Matrix.smul_mul, Matrix.mul_smul, smul_smul,
    Matrix.mul_assoc]
  linear_combination (norm := module) s • h1 + s ^ 2 • h2
```

The same check for \(Q\) leaves \(D\) on the right, plus terms from \(s^3\) upwards:

```lean
/-- At coupling strength `s`, the matrix `Q = 1 + s P1 + s² P2` solves the direct-RPA equation
`Q (D + 2sK) Q = D` up to the displayed terms of order `s³` and higher. -/
theorem density_residual {D : n → ℝ} (hD : ∀ p, 0 < D p) (K Q : Matrix n n ℝ) (s : ℝ)
    (hQ : Q = 1 + s • densFirst D K + s ^ 2 • densSecond D K) :
    Q * (diagonal D + (2 * s) • K) * Q = diagonal D
      + s ^ 3 • (densFirst D K * diagonal D * densSecond D K
        + densSecond D K * diagonal D * densFirst D K
        + (2 : ℝ) • (densFirst D K * K * densFirst D K + densSecond D K * K
          + K * densSecond D K))
      + s ^ 4 • (densSecond D K * diagonal D * densSecond D K
        + (2 : ℝ) • (densFirst D K * K * densSecond D K + densSecond D K * K * densFirst D K))
      + s ^ 5 • ((2 : ℝ) • (densSecond D K * K * densSecond D K)) := by
  have h1 := (gapSolve_iff hD _ (densFirst D K)).2 rfl
  have h2 := (gapSolve_iff hD _ (densSecond D K)).2 rfl
  simp only [Matrix.mul_assoc] at h2
  subst hQ
  simp only [mul_add, add_mul, smul_add, Matrix.smul_mul, Matrix.mul_smul, smul_smul,
    Matrix.mul_assoc, Matrix.one_mul, Matrix.mul_one]
  linear_combination (norm := module) s • h1 + s ^ 2 • h2
```

These are identities for the truncated expansions. That exact solutions exist with these expansions, and that the series converge at full coupling, is assumed in the physical reading.

**Q:** Now the entries. Where do the different weights come from?

**A:** Since \(\mathrm{Tr}(XT_2)=\sum_{pq}X_{pq}(T_2)_{qp}\), we need the \(qp\) entry. Inserting \(T_1\) gives

\[
(T_2)_{qp}=\sum_r \frac{K_{qr}K_{rp}}{D_p+D_q}\left[\frac1{D_r+D_p}+\frac1{D_q+D_r}\right]
=\sum_r K_{qr}K_{rp}\,\frac{D_p+D_q+2D_r}{P_{pqr}} .
\]

In Lean the sums are merged into one sum over `r`. Then `field_simp` clears the denominators and `ring` compares numerators.

```lean
omit [DecidableEq n] in
/-- The second-order ring amplitudes as a sum over one intermediate excitation. -/
theorem ringSecond_apply {D : n → ℝ} (hD : ∀ p, 0 < D p) (K : Matrix n n ℝ) (p q : n) :
    ringSecond D K q p
      = ∑ r, K q r * K r p * ((D p + D q + 2 * D r) / gapProduct D p q r) := by
  simp only [ringSecond, ringFirst, gapSolve, Matrix.of_apply, Matrix.add_apply,
    Matrix.mul_apply]
  rw [← Finset.sum_add_distrib, ← Finset.sum_neg_distrib, Finset.sum_div]
  refine Finset.sum_congr rfl fun r _ => ?_
  have h1 : D p + D q ≠ 0 := (add_pos (hD p) (hD q)).ne'
  have h2 : D q + D r ≠ 0 := (add_pos (hD q) (hD r)).ne'
  have h3 : D r + D p ≠ 0 := (add_pos (hD r) (hD p)).ne'
  rw [add_comm (D q) (D p), gapProduct]
  field_simp
  ring
```

For \(P_2\), the two terms with \(K\) give four times the weight just found. The extra term \(P_1DP_1\) contributes \(-4D_r/P_{pqr}\):

\[
(P_2)_{qp}=\sum_r K_{qr}K_{rp}\,\frac{4(D_p+D_q+2D_r)-4D_r}{P_{pqr}}
=\sum_r K_{qr}K_{rp}\,\frac{4(D_p+D_q+D_r)}{P_{pqr}} .
\]

```lean
/-- The second-order density matrix as a sum over one intermediate excitation. -/
theorem densSecond_apply {D : n → ℝ} (hD : ∀ p, 0 < D p) (K : Matrix n n ℝ) (p q : n) :
    densSecond D K q p
      = ∑ r, K q r * K r p * (4 * (D p + D q + D r) / gapProduct D p q r) := by
  have e : (densFirst D K * diagonal D * densFirst D K) q p
      = ∑ r, densFirst D K q r * D r * densFirst D K r p := by
    rw [Matrix.mul_apply]
    simp only [Matrix.mul_diagonal]
  rw [densSecond, gapSolve, Matrix.of_apply, Matrix.add_apply, e]
  simp only [densFirst, gapSolve, Matrix.of_apply, Matrix.add_apply, Matrix.smul_apply,
    smul_eq_mul, Matrix.mul_apply]
  rw [← Finset.sum_add_distrib, Finset.mul_sum, ← Finset.sum_add_distrib,
    ← Finset.sum_neg_distrib, Finset.sum_div]
  refine Finset.sum_congr rfl fun r _ => ?_
  have h1 : D p + D q ≠ 0 := (add_pos (hD p) (hD q)).ne'
  have h2 : D q + D r ≠ 0 := (add_pos (hD q) (hD r)).ne'
  have h3 : D r + D p ≠ 0 := (add_pos (hD r) (hD p)).ne'
  rw [add_comm (D q) (D p), gapProduct]
  field_simp
  ring
```

**Q:** So \(P_1DP_1\) makes the weight in \(P_2\) depend on the gaps differently from the weight in \(T_2\). What does the coupling integral do?

**A:** It supplies \(\int_0^1 s^2\,ds=1/3\). With the prefactor \(1/2\), the energy is \(\mathrm{Tr}(XP_2)/6\), and the weight becomes

\[
\frac16\cdot\frac{4(D_p+D_q+D_r)}{P_{pqr}}=\frac{2(D_p+D_q+D_r)}{3P_{pqr}} .
\]

The proof evaluates the integral first, then writes out the trace and inserts the entries of \(P_2\).

```lean
/-- The adiabatic-connection energy as an explicit sum over three excitations. -/
theorem acEnergy_eq {D : n → ℝ} (hD : ∀ p, 0 < D p) (K X : Matrix n n ℝ) :
    acEnergy D K X = ∑ p, ∑ q, ∑ r, X p q * K q r * K r p *
      (2 * (D p + D q + D r) / (3 * gapProduct D p q r)) := by
  -- the coupling integral of `s²` contributes a factor `1/3`
  have h : acEnergy D K X = trace (X * densSecond D K) / 6 := by
    simp only [acEnergy, Matrix.mul_smul, Matrix.trace_smul, smul_eq_mul,
      intervalIntegral.integral_mul_const, integral_pow, Nat.cast_ofNat]
    ring
  rw [h]
  simp only [Matrix.trace, Matrix.diag_apply, Matrix.mul_apply, densSecond_apply hD,
    Finset.mul_sum, Finset.sum_div]
  refine Finset.sum_congr rfl fun p _ => Finset.sum_congr rfl fun q _ =>
    Finset.sum_congr rfl fun r _ => ?_
  ring
```

**Q:** And the subtraction?

**A:** The ring weight is half of the one in \(T_2\), so over the common denominator

\[
\frac{3(D_p+D_q+2D_r)-4(D_p+D_q+D_r)}{6P_{pqr}}
=\frac{2D_r-D_p-D_q}{6P_{pqr}} .
\]

The theorem therefore says, for positive gaps and any real \(K\) and \(X\),

\[
E_{\rm ring}-E_{\rm AC}=\sum_{pqr}X_{pq}K_{qr}K_{rp}\,\frac{2D_r-D_p-D_q}{6P_{pqr}} .
\]

Here \(E_{\rm ring}\) is `ringEnergy` and \(E_{\rm AC}\) is `acEnergy`. The algebra does not use symmetry of \(K\), although the physical origin of the \(Q\) equation does. The Lean proof combines the two triple sums and compares them term by term.

```lean
/-- The third-order exchange energies from ring amplitudes and from the adiabatic connection
differ by a sum weighted with `2D_r - D_p - D_q`. -/
theorem ringEnergy_sub_acEnergy {D : n → ℝ} (hD : ∀ p, 0 < D p) (K X : Matrix n n ℝ) :
    ringEnergy D K X - acEnergy D K X = ∑ p, ∑ q, ∑ r, X p q * K q r * K r p *
      ((2 * D r - D p - D q) / (6 * gapProduct D p q r)) := by
  rw [acEnergy_eq hD, ringEnergy]
  simp only [Matrix.trace, Matrix.diag_apply, Matrix.mul_apply, ringSecond_apply hD,
    Finset.mul_sum, Finset.sum_div, ← Finset.sum_sub_distrib]
  refine Finset.sum_congr rfl fun p _ => Finset.sum_congr rfl fun q _ =>
    Finset.sum_congr rfl fun r _ => ?_
  ring
```

**Q:** Could this sum always vanish for some hidden reason?

**A:** It does vanish when all gaps are equal, in particular for a single excitation. If \(K\) and \(X\) may be chosen freely, two excitations with different gaps are enough to make it nonzero. Number them 0 and 1 as Lean does, with \(D_0=1\), \(D_1=2\), all \(K_{pq}=1\), and \(X_{00}=1\) as the only nonzero entry of \(X\). Only \(p=q=0\) contributes:

\[
E_{\rm ring}=\frac12\left(\frac48+\frac6{18}\right)=\frac5{12},\qquad
E_{\rm AC}=\frac{2\cdot3}{3\cdot8}+\frac{2\cdot4}{3\cdot18}=\frac{43}{108}.
\]

In each expression the first term has \(r=0\) and the second \(r=1\). The difference is \(45/108-43/108=1/54\). These matrices are an algebraic test case and are not physically admissible: for real spin orbitals the exchange coupling has \(X_{pp}=-K_{pp}\), which fails here.

```lean
/-- For gaps 1 and 2, `X = diag(1, 0)` and `K` with all entries 1, the difference is `1/54`. -/
theorem two_level_difference :
    ringEnergy ![1, 2] !![1, 1; 1, 1] !![1, 0; 0, 0]
      - acEnergy ![1, 2] !![1, 1; 1, 1] !![1, 0; 0, 0] = 1 / 54 := by
  have hD : ∀ i : Fin 2, (0 : ℝ) < ![1, 2] i := by
    intro i
    fin_cases i <;> simp
  rw [ringEnergy_sub_acEnergy hD]
  norm_num [Fin.sum_univ_two, gapProduct]
```

**Q:** For the direct RPA energy I expect the two routes to agree. Does your formula respect that?

**A:** At this order it does. Put \(X=K\). The product \(K_{pq}K_{qr}K_{rp}\) and the denominator \(P_{pqr}\) are unchanged when \(p,q,r\) are cycled, while the numerators add up to

\[
(2D_r-D_p-D_q)+(2D_p-D_q-D_r)+(2D_q-D_r-D_p)=0 .
\]

In the proof, `cyc` states that a triple sum keeps its value under cycling, and `h0` that the three cyclic images cancel. Three times the difference is then zero.

With a single occupied or a single virtual spin orbital, \(X=-K\) and the two energies still agree. In general \(X\) is not a multiple of \(K\), and the cyclic cancellation need not occur. Take two fragments whose orbitals do not overlap, each with one occupied and one virtual spin orbital, all of the same spin. Excitations from one fragment to the other have zero rows and columns in \(K\) and drop out of the sum. For the two local excitations, labelled 1 and 2, \(X_{11}=-K_{11}\), \(X_{22}=-K_{22}\) and \(X_{12}=0\). The formula then gives \(E_{\rm ring}-E_{\rm AC}=\frac{K_{12}^2(D_1-D_2)}{6(D_1+D_2)^2}\left(\frac{K_{11}}{D_1}-\frac{K_{22}}{D_2}\right)\), which is nonzero unless \(K_{12}=0\), \(D_1=D_2\) or \(K_{11}/D_1=K_{22}/D_2\). For electronic-structure work this means that, in a finite basis and at third order, an RPA exchange correction can depend on whether it is evaluated from ring amplitudes or by coupling integration, even though the direct part does not.

```lean
/-- When `X` is the direct coupling `K` itself, the two third-order energies are equal. -/
theorem direct_energies_agree {D : n → ℝ} (hD : ∀ p, 0 < D p) (K : Matrix n n ℝ) :
    ringEnergy D K K = acEnergy D K K := by
  -- a triple sum is unchanged when its indices are cycled
  have cyc : ∀ f : n → n → n → ℝ, ∑ p, ∑ q, ∑ r, f p q r = ∑ p, ∑ q, ∑ r, f q r p := by
    intro f
    symm
    rw [Finset.sum_comm]
    exact Finset.sum_congr rfl fun q _ => Finset.sum_comm
  let G : n → n → n → ℝ := fun p q r => K p q * K q r * K r p *
    ((2 * D r - D p - D q) / (6 * gapProduct D p q r))
  have hG : ringEnergy D K K - acEnergy D K K = ∑ p, ∑ q, ∑ r, G p q r :=
    ringEnergy_sub_acEnergy hD K K
  have c1 := cyc G
  have c2 := cyc fun p q r => G q r p
  -- the three cyclic images of each term cancel
  have h0 : ∑ p, ∑ q, ∑ r, (G p q r + G q r p + G r p q) = 0 := by
    refine Finset.sum_eq_zero fun p _ => Finset.sum_eq_zero fun q _ =>
      Finset.sum_eq_zero fun r _ => ?_
    have e1 : gapProduct D q r p = gapProduct D p q r := by unfold gapProduct; ring
    have e2 : gapProduct D r p q = gapProduct D p q r := by unfold gapProduct; ring
    simp only [G, e1, e2]
    ring
  simp only [Finset.sum_add_distrib] at h0
  linarith

end

end RPAExchangeThirdOrder
```

```lean
#print axioms RPAExchangeThirdOrder.density_residual
#print axioms RPAExchangeThirdOrder.ringEnergy_sub_acEnergy
#print axioms RPAExchangeThirdOrder.two_level_difference
#print axioms RPAExchangeThirdOrder.direct_energies_agree
```

```
'RPAExchangeThirdOrder.density_residual' depends on axioms: [propext, Classical.choice, Quot.sound]
'RPAExchangeThirdOrder.ringEnergy_sub_acEnergy' depends on axioms: [propext, Classical.choice, Quot.sound]
'RPAExchangeThirdOrder.two_level_difference' depends on axioms: [propext, Classical.choice, Quot.sound]
'RPAExchangeThirdOrder.direct_energies_agree' depends on axioms: [propext, Classical.choice, Quot.sound]
```
